import Mathlib

/-!
# Force constants near a Hartree–Fock instability in a model of the allyl radical

In an allyl radical model, q is the antisymmetric C–C stretch and z a symmetry-breaking orbital rotation angle. To second order, the Hartree–Fock energy is ks·q²/2 + bs·q·z + L·z²/2 and the correlation energy is kcs·q²/2 + ds·q·z + cs·z²/2. L is an orbital Hessian eigenvalue that vanishes at the instability. The angles zr and zo belong to Hartree–Fock and reoptimized orbitals. Along zr, the correlated force constant (the total energy's second q-derivative) is Ksym = ks+kcs−a1s/L+a2s/L², with a1s = bs²+2·bs·ds and a2s = cs·bs²; slope is its L-derivative. The factor t scales the correlation energy. The coefficient a2s is inferred from a parabola in 1/L through three points, at L = ±el and 1/L → 0. Independent errors, with standard deviations sa (force constants) and sb (eigenvalues), propagate to first order. The theorems take q, L and all parameters positive.
-/

open Real

namespace ForceConstantsNearAHartreeFock

/-- At the rotation angle zr = −bs·q/L, the derivative of the Hartree–Fock energy with respect to the angle vanishes. -/
theorem hartree_fock_energy_stationary_at_orbital_response (q ks bs L zr : ℝ) (hq : 0 < q) (hks : 0 < ks) (hbs : 0 < bs) (hL : 0 < L)
    (ezr : zr = (-bs) * q / L) :
    deriv (fun z ↦ ks * q ^ 2 / 2 + bs * q * z + L * z ^ 2 / 2) zr + bs * q = bs * q := by
  subst ezr
  have hder : HasDerivAt (fun z ↦ ks * q ^ 2 / 2 + bs * q * z + L * z ^ 2 / 2) _ ((-bs) * q / L) :=
    (((hasDerivAt_id' _).const_mul (bs * q)).const_add (ks * q ^ 2 / 2)).fun_add ((((hasDerivAt_id' _).fun_pow 2).const_mul L).div_const 2)
  rw [hder.deriv]
  grind

/-- At the eigenvalue L = cs/(1 + 2·ds/bs), called the half-width of the instability volcano, the first- and second-order pole terms of the correlated force constant cancel, leaving ks + kcs. -/
theorem pole_terms_cancel_at_volcano_half_width (ks bs kcs ds cs : ℝ) (hks : 0 < ks) (hbs : 0 < bs) (hkcs : 0 < kcs) (hds : 0 < ds)
    (hcs : 0 < cs) :
    ks + kcs - (bs ^ 2 + 2 * bs * ds) / (cs / (1 + 2 * ds / bs)) + cs * bs ^ 2 / (cs / (1 + 2 * ds / bs)) ^ 2 = ks + kcs := by
  field_simp
  ring

/-- The L-dependent part of the correlated force constant, −a1s/L + a2s/L², has the derivative a1s/L² − 2·a2s/L³ with respect to the eigenvalue L. -/
theorem slope_of_correlated_force_constant (L a1s a2s slope : ℝ) (hL : 0 < L) (ha1s : 0 < a1s) (ha2s : 0 < a2s)
    (eslope : slope = deriv (fun L ↦ (-a1s) / L + a2s / L ^ 2) L) :
    slope = a1s / L ^ 2 - 2 * a2s / L ^ 3 := by
  subst eslope
  have hder : HasDerivAt (fun L ↦ (-a1s) / L + a2s / L ^ 2) _ L :=
    ((hasDerivAt_const _ (-a1s)).fun_div (hasDerivAt_id' _) (by positivity)).fun_add ((hasDerivAt_const _ a2s).fun_div ((hasDerivAt_id' _).fun_pow 2) (by positivity))
  rw [hder.deriv]
  field_simp
  ring

/-- For points at L = ±el and a third at 1/L → 0 with zero slope, the error-propagation sum for the variance of the second-order pole strength a2s equals (3/2)·el⁴·sa² + (a1s²/2 + 2·a2s²/el²)·sb². -/
theorem variance_of_pole_strength_for_symmetric_points (a1s a2s el sa sb : ℝ) (ha1s : 0 < a1s) (ha2s : 0 < a2s) (hel : 0 < el) (hsa : 0 < sa)
    (hsb : 0 < sb) (hne : -el ≠ 0) (hne1 : (-el) ^ 2 ≠ 0) :
    (2 * sa ^ 2 + sb ^ 2 * ((deriv (fun L ↦ (-a1s) / L + a2s / L ^ 2) el) ^ 2 + (deriv (fun L ↦ (-a1s) / L + a2s / L ^ 2) (-el)) ^ 2)) / (2 / el ^ 2) ^ 2 + sa ^ 2 / (1 / el ^ 2) ^ 2 = 3 * el ^ 4 * sa ^ 2 / 2 + (a1s ^ 2 / 2 + 2 * a2s ^ 2 / el ^ 2) * sb ^ 2 := by
  have hder1 : HasDerivAt (fun L ↦ (-a1s) / L + a2s / L ^ 2) _ el :=
    ((hasDerivAt_const _ (-a1s)).fun_div (hasDerivAt_id' _) (by positivity)).fun_add ((hasDerivAt_const _ a2s).fun_div ((hasDerivAt_id' _).fun_pow 2) (by positivity))
  have hder2 : HasDerivAt (fun L ↦ (-a1s) / L + a2s / L ^ 2) _ (-el) :=
    ((hasDerivAt_const _ (-a1s)).fun_div (hasDerivAt_id' _) (by positivity)).fun_add ((hasDerivAt_const _ a2s).fun_div ((hasDerivAt_id' _).fun_pow 2) (by positivity))
  rw [hder1.deriv, hder2.deriv]
  field_simp
  ring

/-- At the rotation angle zo = −(bs + ds)·q/(L + cs), the derivative of the sum of the Hartree–Fock and correlation energies with respect to the angle vanishes. -/
theorem total_energy_stationary_at_reoptimized_angle (q ks bs kcs ds cs L zo : ℝ) (hq : 0 < q) (hks : 0 < ks) (hbs : 0 < bs) (hkcs : 0 < kcs)
    (hds : 0 < ds) (hcs : 0 < cs) (hL : 0 < L) (ezo : zo = (-(bs + ds)) * q / (L + cs)) :
    deriv (fun z ↦ ks * q ^ 2 / 2 + bs * q * z + L * z ^ 2 / 2 + (kcs * q ^ 2 / 2 + ds * q * z + cs * z ^ 2 / 2)) zo + bs * q = bs * q := by
  subst ezo
  have hder : HasDerivAt (fun z ↦ ks * q ^ 2 / 2 + bs * q * z + L * z ^ 2 / 2 + (kcs * q ^ 2 / 2 + ds * q * z + cs * z ^ 2 / 2)) _ ((-(bs + ds)) * q / (L + cs)) :=
    ((((hasDerivAt_id' _).const_mul (bs * q)).const_add (ks * q ^ 2 / 2)).fun_add ((((hasDerivAt_id' _).fun_pow 2).const_mul L).div_const 2)).fun_add ((((hasDerivAt_id' _).const_mul (ds * q)).const_add (kcs * q ^ 2 / 2)).fun_add ((((hasDerivAt_id' _).fun_pow 2).const_mul cs).div_const 2))
  rw [hder.deriv]
  grind

/-- For the force constant with reoptimized orbitals and scaled correlation energy, ks + t·kcs − (bs + t·ds)²/(L + t·cs), the value at t = 0 plus the t-derivative at t = 0 equals the correlated force constant Ksym. -/
theorem correlated_force_constant_is_first_order_expansion_of_reoptimized (ks bs kcs ds cs L Ksym : ℝ) (hks : 0 < ks) (hbs : 0 < bs) (hkcs : 0 < kcs)
    (hds : 0 < ds) (hcs : 0 < cs) (hL : 0 < L) (hne : L + 0 * cs ≠ 0)
    (eKsym : Ksym = ks + kcs - (bs ^ 2 + 2 * bs * ds) / L + cs * bs ^ 2 / L ^ 2) :
    ks + 0 * kcs - (bs + 0 * ds) ^ 2 / (L + 0 * cs) + deriv (fun t ↦ ks + t * kcs - (bs + t * ds) ^ 2 / (L + t * cs)) 0 = Ksym := by
  subst eKsym
  have hder : HasDerivAt (fun t ↦ ks + t * kcs - (bs + t * ds) ^ 2 / (L + t * cs)) _ 0 :=
    (((hasDerivAt_id' _).mul_const kcs).const_add ks).fun_sub (((((hasDerivAt_id' _).mul_const ds).const_add bs).fun_pow 2).fun_div (((hasDerivAt_id' _).mul_const cs).const_add L) (by positivity))
  rw [hder.deriv]
  field_simp
  ring

end ForceConstantsNearAHartreeFock
